import Mathlib

/-!
# Threshold shift and charge balance of a floating-gate cell

A floating-gate memory cell is programmed with hot electrons. Constant capacitances cg, cd, cs and cb couple the floating gate to control gate, drain, source and body, whose voltages are vg, vd, vs and vb; ct is the sum of the capacitances. The floating gate has the potential vfg and, before electrons are added, the charge q0. The threshold voltage vth is the control-gate voltage at which the floating-gate potential equals u. Added electrons change the charge by −cg·x, where x is the threshold shift.

In the model of the programming pulse, xt is the threshold shift at time t and the drain current is g·(w0 − a·xt), with conductance g, initial overdrive w0 and coupling ratio a = cg/ct. The ratio of gate current to drain current is ef, and tau = cg/(ef·g·a) is the time constant. All given quantities, including q0, are positive.
-/

open Real

namespace ThresholdShiftAndChargeBalanceOf

/-- With the floating-gate potential vfg, the charges on the four coupling capacitances add up to the floating-gate charge q0. -/
theorem floating_gate_potential_satisfies_charge_balance (cg cd cs cb vg vd vs vb q0 ct vfg : ℝ) (hcg : 0 < cg) (hcd : 0 < cd) (hcs : 0 < cs)
    (hcb : 0 < cb) (hvg : 0 < vg) (hvd : 0 < vd) (hvs : 0 < vs) (hvb : 0 < vb) (hq0 : 0 < q0)
    (ect : ct = cg + cd + cs + cb)
    (evfg : vfg = (cg * vg + cd * vd + cs * vs + cb * vb + q0) / ct) :
    cg * (vfg - vg) + cd * (vfg - vd) + cs * (vfg - vs) + cb * (vfg - vb) = q0 := by
  subst evfg ect
  field_simp
  ring

/-- When the control gate is at the threshold voltage vth, the floating-gate potential equals u. -/
theorem floating_gate_potential_at_threshold (cg cd cs cb vd vs vb q0 u ct vth : ℝ) (hcg : 0 < cg) (hcd : 0 < cd) (hcs : 0 < cs)
    (hcb : 0 < cb) (hvd : 0 < vd) (hvs : 0 < vs) (hvb : 0 < vb) (hq0 : 0 < q0) (hu : 0 < u)
    (ect : ct = cg + cd + cs + cb)
    (evth : vth = (ct * u - cd * vd - cs * vs - cb * vb - q0) / cg) :
    (cg * vth + cd * vd + cs * vs + cb * vb + q0) / (cg + cd + cs + cb) = u := by
  subst evth ect
  field_simp
  ring

/-- Lowering the floating-gate charge by cg·x raises the threshold voltage by x, with the drain, source and body voltages unchanged. -/
theorem threshold_shift_from_stored_charge (cg cd cs cb vd vs vb q0 u x ct vth : ℝ) (hcg : 0 < cg) (hcd : 0 < cd) (hcs : 0 < cs)
    (hcb : 0 < cb) (hvd : 0 < vd) (hvs : 0 < vs) (hvb : 0 < vb) (hq0 : 0 < q0) (hu : 0 < u)
    (hx : 0 < x) (ect : ct = cg + cd + cs + cb)
    (evth : vth = (ct * u - cd * vd - cs * vs - cb * vb - q0) / cg) :
    ((cg + cd + cs + cb) * u - cd * vd - cs * vs - cb * vb - (q0 - cg * x)) / cg - vth = x := by
  subst evth ect
  field_simp
  ring

/-- When the floating-gate charge falls by cg·x at fixed terminal voltages, the charge on the drain side of the capacitance cd grows by cd·cg·x/ct. -/
theorem drain_coupling_charge_increase (cg cd cs cb vg vd vs vb q0 x ct vfg : ℝ) (hcg : 0 < cg) (hcd : 0 < cd) (hcs : 0 < cs)
    (hcb : 0 < cb) (hvg : 0 < vg) (hvd : 0 < vd) (hvs : 0 < vs) (hvb : 0 < vb) (hq0 : 0 < q0)
    (hx : 0 < x) (ect : ct = cg + cd + cs + cb)
    (evfg : vfg = (cg * vg + cd * vd + cs * vs + cb * vb + q0) / ct) :
    cd * (vd - (cg * vg + cd * vd + cs * vs + cb * vb + (q0 - cg * x)) / (cg + cd + cs + cb)) - cd * (vd - vfg) = cd * cg * x / ct := by
  subst evfg ect
  ring

/-- If the threshold shift follows w0/a·(1 − exp(−t/tau)), its derivative with respect to time is ef·g·(w0 − a·xt)/cg, which is the gate current divided by cg. -/
theorem threshold_shift_rate_during_pulse (cg t g w0 a ef tau xt : ℝ) (hcg : 0 < cg) (ht : 0 < t) (hg : 0 < g) (hw0 : 0 < w0)
    (ha : 0 < a) (hef : 0 < ef) (etau : tau = cg / (ef * g * a))
    (ext : xt = w0 / a * (1 - exp ((-t) / tau))) :
    deriv (fun t ↦ w0 / a * (1 - exp ((-t) / (cg / (ef * g * a))))) t = ef * g * (w0 - a * xt) / cg := by
  subst ext etau
  have hder : HasDerivAt (fun t ↦ w0 / a * (1 - exp ((-t) / (cg / (ef * g * a))))) _ t :=
    (((hasDerivAt_id' _).fun_neg.div_const (cg / (ef * g * a))).exp.const_sub 1).const_mul (w0 / a)
  rw [hder.deriv]
  field_simp
  ring

end ThresholdShiftAndChargeBalanceOf
